import Mathlib

/-!
# Concentration fluctuations under gravity in a liquid mixture heated from above

A binary liquid heated from above has a stable Soret gradient G=dc/dz<0 of mass fraction c (z upward). Premises: linearised Boussinesq equations, local-equilibrium white noise, a periodic box, and frozen temperature unless stated. A mode with horizontal wave number sq=q and vertical velocity w has concentration variance Ss=S=⟨|δc|²⟩ and correlation Xs=X=Re⟨wδc*⟩.

Symbols: sn=ν (kinematic viscosity), sd=D (diffusion coefficient), sG=−G, st=k_BT/ρ (ρ: density), sb=βg (β=(∂ρ/∂c)/ρ, g: gravity), sx=χ=∂c/∂μ (μ: chemical potential difference per mass), sr=r=N²/(νDq⁴) with N²=βg|G|. In the specific-volume theorem, however, sn=ρ, sb=β, x=c, and sd is the mean fraction c₀.

Abbreviations: S_eq=k_BTχ/ρ, G_eq=−βgχ, S₀=k_BTG²/(ρN²).

Rapidly relaxing temperature fluctuations multiply the friction by 1+ε, where ε=ηr with η independent of q; se is ε, except in the last theorem, where it is η.
-/

open Real

namespace ConcentrationFluctuationsUnderGravityInA

/-- For the linear density law ρ[1 + β(c − c₀)], the derivative of the specific volume with respect to c at c₀ is −β/ρ. -/
theorem specific_volume_derivative_wrt_mass_fraction (sn sd sb : ℝ) (hsn : 0 < sn) (hsd : 0 < sd) (hsb : 0 < sb)
    (hne : sn * (1 + sb * (sd - sd)) ≠ 0) :
    deriv (fun x ↦ 1 / (sn * (1 + sb * (x - sd)))) sd = (-sb) / sn := by
  have hder : HasDerivAt (fun x ↦ 1 / (sn * (1 + sb * (x - sd)))) _ sd :=
    (hasDerivAt_const _ 1).fun_div (((((hasDerivAt_id' _).sub_const sd).const_mul sb).const_add 1).const_mul sn) (by positivity)
  rw [hder.deriv]
  field_simp
  ring

/-- The coefficient (ν + D)q² + N²/(νq²) + N²/(Dq²), which multiplies X in the stationary moment equations, equals (ν + D)(νDq⁴ + N²)/(νDq²). -/
theorem cross_correlation_coefficient_factorises (sn sd sq sb sG : ℝ) (hsn : 0 < sn) (hsd : 0 < sd) (hsq : 0 < sq) (hsb : 0 < sb)
    (hsG : 0 < sG) :
    (sn + sd) * sq ^ 2 + sb * sG / (sn * sq ^ 2) + sb * sG / (sd * sq ^ 2) = (sn + sd) * (sn * sd * sq ^ 4 + sb * sG) / (sn * sd * sq ^ 2) := by
  field_simp
  ring

/-- The expressions S = S_eq + (k_BT/ρ) νG(G − G_eq)/[(ν + D)(νDq⁴ + N²)] and X = −(k_BT/ρ)(G − G_eq) νDq²/[(ν + D)(νDq⁴ + N²)] satisfy the stationary balance of the concentration variance, S = S_eq − GX/(Dq²). -/
theorem closed_forms_satisfy_stationary_variance_balance (sn sd sq sb sG sx st Ss Xs : ℝ) (hsn : 0 < sn) (hsd : 0 < sd) (hsq : 0 < sq)
    (hsb : 0 < sb) (hsG : 0 < sG) (hsx : 0 < sx) (hst : 0 < st)
    (eSs : Ss = st * sx + st * sn / (sn + sd) * (-sG) * ((-sG) + sb * sx) / (sn * sd * sq ^ 4 + sb * sG))
    (eXs : Xs = (-st) * ((-sG) + sb * sx) * sn * sd * sq ^ 2 / ((sn + sd) * (sn * sd * sq ^ 4 + sb * sG))) :
    Ss = st * sx + sG * Xs / (sd * sq ^ 2) := by
  subst eXs eSs
  field_simp

/-- At the sedimentation gradient G = G_eq, the expression for the stationary variance equals the equilibrium value S_eq for every q > 0. -/
theorem no_excess_variance_at_sedimentation_equilibrium (sn sd sq sb sx st : ℝ) (hsn : 0 < sn) (hsd : 0 < sd) (hsq : 0 < sq) (hsb : 0 < sb)
    (hsx : 0 < sx) (hst : 0 < st) :
    st * sx + st * sn / (sn + sd) * (-(sb * sx)) * ((-(sb * sx)) + sb * sx) / (sn * sd * sq ^ 4 + sb * (sb * sx)) = st * sx := by
  ring

/-- The strength 2k_BTG²/(ρνq²) of the noise that the velocity feeds into the concentration, divided by twice the slow rate Dq² + N²/(νq²), equals [k_BTG²/(ρνDq⁴)]/(1 + r). -/
theorem excess_variance_as_noise_strength_over_twice_slow_rate (sn sd sq sb sG st : ℝ) (hsn : 0 < sn) (hsd : 0 < sd) (hsq : 0 < sq) (hsb : 0 < sb)
    (hsG : 0 < sG) (hst : 0 < st) :
    2 * st * sG ^ 2 / (sn * sq ^ 2) / (2 * (sd * sq ^ 2 + sb * sG / (sn * sq ^ 2))) = st * sG ^ 2 / (sn * sd * sq ^ 4) / (1 + sb * sG / (sn * sd * sq ^ 4)) := by
  field_simp

/-- With the friction νq² replaced by νq²(1 + ε) and the random force unchanged, the noise strength of the concentration divided by twice its slow rate equals S_θ = S₀r/[(1 + ε)(1 + ε + r)]. -/
theorem excess_variance_with_thermal_friction (sn sd sq sb sG st se : ℝ) (hsn : 0 < sn) (hsd : 0 < sd) (hsq : 0 < sq) (hsb : 0 < sb)
    (hsG : 0 < sG) (hst : 0 < st) (hse : 0 < se) :
    2 * sn * sq ^ 2 * st * sG ^ 2 / (sn * sq ^ 2 * (1 + se)) ^ 2 / (2 * (sd * sq ^ 2 + sb * sG / (sn * sq ^ 2 * (1 + se)))) = st * sG / sb * (sb * sG / (sn * sd * sq ^ 4)) / ((1 + se) * (1 + se + sb * sG / (sn * sd * sq ^ 4))) := by
  field_simp

/-- The ratio S₀/S_θ at ε = ηr, namely (1 + ηr)(1 + ηr + r)/r, equals 1/r + 1 + 2η + η(1 + η)r. -/
theorem inverse_excess_variance_ratio_expansion (sr se : ℝ) (hsr : 0 < sr) (hse : 0 < se) :
    (1 + se * sr) * (1 + se * sr + sr) / sr = 1 / sr + 1 + 2 * se + se * (1 + se) * sr := by
  field_simp
  ring

end ConcentrationFluctuationsUnderGravityInA
